import Mathlib

/-!
# Drift of a Small Sphere in a Diffusing Binary Gas

A force-free sphere, much smaller than the mean free paths, sits in a binary gas of uniform temperature and pressure. Its drift velocity is the mean of the two species velocities, weighted by mole fraction times wᵢ = √mᵢ (1 + π sᵢ/8). Here mᵢ is the molecular mass and sᵢ the fraction of molecules of species i that the surface reflects diffusely.

The weights w₁ and w₂ are sw1 and sw2, and the masses m₁ and m₂ are sm1 and sm2. The mole fraction of species 1 is sx, that of species 2 is 1 − sx. sD is the diffusion coefficient and sg the derivative of the mole fraction of species 1 with respect to position. z is the position along the gradient, in units of the decay length of an exponential profile in which species 1 has the mole fraction exp(−z).
-/

open Real

namespace DriftOfASmallSphereIn

/-- For the species velocities −D g/x₁ and D g/(1 − x₁) of equimolar counterdiffusion, where g is the gradient of x₁, the weighted mean velocity equals −D g (w₁ − w₂)/(x₁w₁ + x₂w₂). -/
theorem drift_velocity_in_equimolar_counterdiffusion (sx sw1 sw2 sD sg : ℝ) (hsx : 0 < sx) (hsw1 : 0 < sw1) (hsw2 : 0 < sw2) (hsD : 0 < sD)
    (hsg : 0 < sg) (hne : sx * sw1 + (1 - sx) * sw2 ≠ 0) (hne1 : 1 - sx ≠ 0) :
    (sx * sw1 * ((-sD) * sg / sx) + (1 - sx) * sw2 * (sD * sg / (1 - sx))) / (sx * sw1 + (1 - sx) * sw2) = (-sD) * sg * (sw1 - sw2) / (sx * sw1 + (1 - sx) * sw2) := by
  field_simp
  ring

/-- In units of −D times the gradient of x₁, the sphere's velocity minus the mass-average gas velocity, both taken relative to the mole-average velocity, equals (w₁m₂ − w₂m₁) divided by the product of the mean weight and the mean mass. -/
theorem drift_coefficient_relative_to_mass_average_velocity (sx sw1 sw2 sm1 sm2 : ℝ) (hsx : 0 < sx) (hsw1 : 0 < sw1) (hsw2 : 0 < sw2)
    (hsm1 : 0 < sm1) (hsm2 : 0 < sm2) (hne : sx * sw1 + (1 - sx) * sw2 ≠ 0)
    (hne1 : sx * sm1 + (1 - sx) * sm2 ≠ 0)
    (hne2 : (sx * sw1 + (1 - sx) * sw2) * (sx * sm1 + (1 - sx) * sm2) ≠ 0) :
    (sw1 - sw2) / (sx * sw1 + (1 - sx) * sw2) - (sm1 - sm2) / (sx * sm1 + (1 - sx) * sm2) = (sw1 * sm2 - sw2 * sm1) / ((sx * sw1 + (1 - sx) * sw2) * (sx * sm1 + (1 - sx) * sm2)) := by
  grind

/-- For the mole fraction x₁ = exp(−z) and constant weights, the derivative of the logarithm of the mean weight with respect to z is −exp(−z) (w₁ − w₂) divided by the mean weight. -/
theorem log_mean_weight_gradient_for_exponential_profile (z sw1 sw2 : ℝ) (hz : 0 < z) (hsw1 : 0 < sw1) (hsw2 : 0 < sw2)
    (hne : exp (-z) * sw1 + (1 - exp (-z)) * sw2 ≠ 0) :
    deriv (fun z ↦ log (exp (-z) * sw1 + (1 - exp (-z)) * sw2)) z = (-exp (-z)) * (sw1 - sw2) / (exp (-z) * sw1 + (1 - exp (-z)) * sw2) := by
  have hder : HasDerivAt (fun z ↦ log (exp (-z) * sw1 + (1 - exp (-z)) * sw2)) _ z :=
    (((hasDerivAt_id' _).fun_neg.exp.mul_const sw1).fun_add (((hasDerivAt_id' _).fun_neg.exp.const_sub 1).mul_const sw2)).log hne
  rw [hder.deriv]
  ring

end DriftOfASmallSphereIn
